import Mathlib

/-!
# Polishing away wafer waviness with an elastic pad of finite thickness

A rigid wafer with sinusoidal waviness of wavenumber q is polished by a linearly elastic pad (plane strain, shear-free faces, full contact) resting on independent springs of stiffness kk. The pad has thickness Hs, plane-strain modulus Es = E/(1−ν²) and bending stiffness c1 = Es·Hs³/12. By Preston's law, the waviness decays at a rate proportional to the effective stiffness k_eff, pressure amplitude per waviness amplitude.

Here x = q·Hs is the dimensionless thickness and y = qz, with z measured from the pad's mid-plane; the wafer-side face is y = x/2. Shear stress is proportional to the y-derivative of the Airy stress function's amplitude. Its even (squeezing) and odd (bending) solutions have compliances C_s and C_b, giving

k_eff = (2 + kk(C_b + C_s))/(C_b + C_s + 2·kk·C_b·C_s) = (kk + c1·q⁴·f)/(1 + (kk·Hs/Es)·g).

The thickness factors f and g approach 6/x³ and 2/x for large x.
-/

open Real

namespace PolishingAwayWaferWavinessWithAn

/-- The even Airy solution, which squeezes the pad, has zero y-derivative at y = x/2, so it puts no shear stress on the wafer-side face. -/
theorem squeezing_mode_shear_free_at_wafer_face (x : ℝ) (hx : 0 < x) :
    1 + deriv (fun y ↦ (sinh (x / 2) + x / 2 * cosh (x / 2)) * cosh y - y * sinh (x / 2) * sinh y) (x / 2) = 1 := by
  have hder : HasDerivAt (fun y ↦ (sinh (x / 2) + x / 2 * cosh (x / 2)) * cosh y - y * sinh (x / 2) * sinh y) _ (x / 2) :=
    ((hasDerivAt_id' _).cosh.const_mul (sinh (x / 2) + x / 2 * cosh (x / 2))).fun_sub (((hasDerivAt_id' _).mul_const (sinh (x / 2))).fun_mul (hasDerivAt_id' _).sinh)
  rw [hder.deriv]
  ring

/-- The odd Airy solution, which bends the pad, has zero y-derivative at y = x/2, so it puts no shear stress on the wafer-side face. -/
theorem bending_mode_shear_free_at_wafer_face (x : ℝ) (hx : 0 < x) :
    1 + deriv (fun y ↦ (cosh (x / 2) + x / 2 * sinh (x / 2)) * sinh y - y * cosh (x / 2) * cosh y) (x / 2) = 1 := by
  have hder : HasDerivAt (fun y ↦ (cosh (x / 2) + x / 2 * sinh (x / 2)) * sinh y - y * cosh (x / 2) * cosh y) _ (x / 2) :=
    ((hasDerivAt_id' _).sinh.const_mul (cosh (x / 2) + x / 2 * sinh (x / 2))).fun_sub (((hasDerivAt_id' _).mul_const (cosh (x / 2))).fun_mul (hasDerivAt_id' _).cosh)
  rw [hder.deriv]
  ring

/-- Inserting C_s = 0 and C_b = 2/(c1·q⁴) into the effective stiffness gives the thin-plate value kk + c1·q⁴. -/
theorem thin_plate_compliances_give_plate_stiffness (q kk c1 : ℝ) (hq : 0 < q) (hkk : 0 < kk) (hc1 : 0 < c1)
    (hne : 2 / (c1 * q ^ 4) + 0 + 2 * kk * (2 / (c1 * q ^ 4)) * 0 ≠ 0) :
    (2 + kk * (2 / (c1 * q ^ 4) + 0)) / (2 / (c1 * q ^ 4) + 0 + 2 * kk * (2 / (c1 * q ^ 4)) * 0) = kk + c1 * q ^ 4 := by
  field_simp
  ring

/-- With f and g replaced by their short-wave forms 6/(q·Hs)³ and 2/(q·Hs), the effective stiffness equals Es·q/2, independent of the spring stiffness and the pad thickness. -/
theorem short_wave_forms_give_stiffness_independent_of_springs_and_thickness (q Es kk Hs : ℝ) (hq : 0 < q) (hEs : 0 < Es) (hkk : 0 < kk) (hHs : 0 < Hs) :
    (kk + Es * Hs ^ 3 / 12 * q ^ 4 * 6 / (q * Hs) ^ 3) / (1 + kk * Hs / Es * 2 / (q * Hs)) = Es * q / 2 := by
  field_simp
  ring

end PolishingAwayWaferWavinessWithAn
